import Mathlib

/-!
# Kinetic energies of two identical bosons and a third atom near a narrow Feshbach resonance

Two identical bosons, each of mass Mb, and a third atom of mass ma move in three dimensions with zero total momentum. Either boson can combine with the third atom into a closed-channel molecule of mass Mb + ma. Units have ħ = 1. The boson momenta have magnitudes p1 and p2, and z is the cosine of the angle between them, so the third atom has squared momentum p1² + p2² + 2·p1·p2·z. The reduced mass of a boson and the third atom is μ = Mb·ma/(Mb + ma), and the mass angle φ is defined by sin φ = Mb/(Mb + ma). Both masses and both momentum magnitudes are taken positive. The theorems are the algebraic identities that express the kinetic energies in the three-body Schrödinger equation through μ and φ.
-/

open Real

namespace KineticEnergiesOfTwoIdenticalBosons

/-- At zero total momentum, the kinetic energies of the two bosons and the third atom add up to (p1² + p2² + 2·sin φ·p1·p2·z)/(2μ). -/
theorem three_atom_kinetic_energy_in_reduced_mass_form (Mb ma p1 p2 z : ℝ) (hMb : 0 < Mb) (hma : 0 < ma) (hp1 : 0 < p1) (hp2 : 0 < p2) :
    p1 ^ 2 / (2 * Mb) + p2 ^ 2 / (2 * Mb) + (p1 ^ 2 + p2 ^ 2 + 2 * p1 * p2 * z) / (2 * ma) = (p1 ^ 2 + p2 ^ 2 + 2 * Mb / (Mb + ma) * p1 * p2 * z) / (2 * Mb * ma / (Mb + ma)) := by
  field_simp
  ring

/-- The reduced mass μ times the sum of the inverse masses of a boson and the molecule equals 1 − sin²φ, that is, cos²φ. -/
theorem reduced_mass_times_boson_molecule_inverse_mass_sum_eq_cos_sq (Mb ma : ℝ) (hMb : 0 < Mb) (hma : 0 < ma) :
    Mb * ma / (Mb + ma) * (1 / Mb + 1 / (Mb + ma)) = 1 - (Mb / (Mb + ma)) ^ 2 := by
  field_simp
  ring

end KineticEnergiesOfTwoIdenticalBosons
